import Mathlib

/-!
# Avalanche breakdown in a model GaN p-i-n diode: electron current and phonon occupation

A GaN p-i-n diode has a uniform field in its intrinsic layer. In steady state without recombination, the total current density is constant and the electron current density Jₙ obeys dJₙ/dx = (α − β)Jₙ + βJ. In the first theorem, x is the position along the electron drift, a = α and b = β are the electron and hole ionisation rates per unit length, j0 is the electron current density injected at x = 0, and jt = J is the total current density.

The inverse mean free path is assumed proportional to 2N + 1, where N = 1/(exp(ħω/kT) − 1) is the Bose–Einstein occupation of optical phonons of energy ħω and k is Boltzmann's constant. In the second theorem, t is the temperature T and a = ħω/k is the phonon temperature.
-/

open Real

namespace AvalancheBreakdownInAModelGan

/-- For unequal ionisation rates α and β, the electron current density Jₙ(x) = J₀ exp((α − β)x) + βJ (exp((α − β)x) − 1)/(α − β), with J₀ the injected current density, satisfies dJₙ/dx = (α − β)Jₙ + βJ at x > 0. -/
theorem electron_current_solves_avalanche_equation (x a b j0 jt : ℝ) (hx : 0 < x) (ha : 0 < a) (hb : 0 < b) (hj0 : 0 < j0) (hjt : 0 < jt)
    (hne : a - b ≠ 0) :
    deriv (fun x ↦ j0 * exp ((a - b) * x) + b * jt * (exp ((a - b) * x) - 1) / (a - b)) x = (a - b) * (j0 * exp ((a - b) * x) + b * jt * (exp ((a - b) * x) - 1) / (a - b)) + b * jt := by
  have hder : HasDerivAt (fun x ↦ j0 * exp ((a - b) * x) + b * jt * (exp ((a - b) * x) - 1) / (a - b)) _ x :=
    (((hasDerivAt_id' _).const_mul (a - b)).exp.const_mul j0).fun_add (((((hasDerivAt_id' _).const_mul (a - b)).exp.sub_const 1).const_mul (b * jt)).div_const (a - b))
  rw [hder.deriv]
  field_simp
  ring

/-- The Bose–Einstein occupation N = 1/(exp(ħω/kT) − 1) at fixed phonon energy has the temperature derivative dN/dT = N(N + 1) ħω/(kT²). -/
theorem phonon_occupation_temperature_derivative (a t : ℝ) (ha : 0 < a) (ht : 0 < t) (hne : exp (a / t) - 1 ≠ 0) :
    deriv (fun t ↦ 1 / (exp (a / t) - 1)) t = 1 / (exp (a / t) - 1) * (1 / (exp (a / t) - 1) + 1) * a / t ^ 2 := by
  have hder : HasDerivAt (fun t ↦ 1 / (exp (a / t) - 1)) _ t :=
    (hasDerivAt_const _ 1).fun_div (((hasDerivAt_const _ a).fun_div (hasDerivAt_id' _) (by positivity)).exp.sub_const 1) hne
  rw [hder.deriv]
  field_simp
  ring

end AvalancheBreakdownInAModelGan
